import Mathlib

/-!
# Hydrogen capture by boron traps in silicon

Free hydrogen diffuses in silicon with constant diffusivity D; drift in electric fields is neglected. Immobile boron atoms of density Nt act as traps, each holding at most one hydrogen atom and never releasing it. An empty trap absorbs every free atom that reaches the capture radius Rc, and k = 4π·Rc·D is the steady capture coefficient. The variable r is the distance from a trap centre, and t is the time since exposure began, with all traps empty at t = 0. The symbol c0 is the free hydrogen concentration: in the first theorem its value far from a single trap, in the second its value at the place considered, taken as constant in time. The quantities r, t, D, Nt, Rc and c0 are positive.
-/

open Real

namespace HydrogenCaptureByBoronTrapsIn

/-- For the concentration profile c(r) = c0·(1 − Rc/r) around one trap, the inward diffusion current 4π·r²·D·dc/dr through a sphere of radius r equals k·c0, independent of r. -/
theorem inward_current_same_through_every_sphere (r D Rc c0 k : ℝ) (hr : 0 < r) (hD : 0 < D) (hRc : 0 < Rc) (hc0 : 0 < c0)
    (ek : k = 4 * π * Rc * D) :
    4 * π * r ^ 2 * D * deriv (fun r ↦ c0 * (1 - Rc / r)) r = k * c0 := by
  subst ek
  have hder : HasDerivAt (fun r ↦ c0 * (1 - Rc / r)) _ r :=
    (((hasDerivAt_const _ Rc).fun_div (hasDerivAt_id' _) (by positivity)).const_sub 1).const_mul c0
  rw [hder.deriv]
  field_simp
  ring

/-- At constant free concentration c0, the trapped concentration C_T(t) = Nt·(1 − exp(−4π·Rc·D·c0·t)) satisfies dC_T/dt = k·c0·(Nt − C_T), where Nt − C_T is the density of empty traps. -/
theorem exponential_filling_solves_trapping_equation (t D Nt Rc c0 k : ℝ) (ht : 0 < t) (hD : 0 < D) (hNt : 0 < Nt) (hRc : 0 < Rc)
    (hc0 : 0 < c0) (ek : k = 4 * π * Rc * D) :
    deriv (fun t ↦ Nt * (1 - exp ((-(4 * π * Rc * D)) * c0 * t))) t = k * c0 * (Nt - Nt * (1 - exp ((-k) * c0 * t))) := by
  subst ek
  have hder : HasDerivAt (fun t ↦ Nt * (1 - exp ((-(4 * π * Rc * D)) * c0 * t))) _ t :=
    (((hasDerivAt_id' _).const_mul ((-(4 * π * Rc * D)) * c0)).exp.const_sub 1).const_mul Nt
  rw [hder.deriv]
  ring

end HydrogenCaptureByBoronTrapsIn
